import Mathlib

/-!
# Oxygen dissipation in silicon oxide with a finite number of dissolution sites

Silicon oxidises beneath an oxide of thickness x. O₂ diffuses steadily through it with constant diffusivity D and is consumed at the interface irreversibly, first order in concentration, with rate constant k. Henry's law is replaced by a density N of identical sites, each holding at most one molecule, so an occupied fraction θ has activity θ/(1 − θ). The outer face is in equilibrium with ideal gas at pressure p.

In the theorems, q = kx/D, and a = C₁p/(Np°) is the activity at the outer face, where C₁ is the Henry's-law concentration at p° = 1 bar. The occupied fraction at the interface is then a/((1 + a)(1 + q)). The free energy Φ dissipated in the oxide per mole of O₂ is RT times the natural logarithm (log) of the outer-to-inner activity ratio. The symbols th and t2 are the occupancies of two neighbouring sites.
-/

open Real

namespace OxygenDissipationInSiliconOxideWith

/-- For jumps allowed only into empty sites, the forward term th(1 − t2) minus the backward term t2(1 − th) equals the occupancy difference th − t2. -/
theorem net_jump_term_eq_occupancy_difference (th t2 : ℝ) (hth : 0 < th) (ht2 : 0 < t2) :
    th * (1 - t2) - t2 * (1 - th) = th - t2 := by
  ring

/-- With activity a at the outer face and occupied fraction θ = a/((1 + a)(1 + q)) at the interface, the ratio of a to the interface activity θ/(1 − θ) equals 1 + (1 + a)q. -/
theorem outer_to_inner_activity_ratio (a q : ℝ) (ha : 0 < a) (hq : 0 < q)
    (hne : a / ((1 + a) * (1 + q)) / (1 - a / ((1 + a) * (1 + q))) ≠ 0)
    (hne1 : 1 - a / ((1 + a) * (1 + q)) ≠ 0) :
    a / (a / ((1 + a) * (1 + q)) / (1 - a / ((1 + a) * (1 + q)))) = 1 + (1 + a) * q := by
  field_simp
  ring

/-- At fixed q > 0, the derivative of the reduced dissipation Φ/(RT) = ln(1 + (1 + a)q) with respect to the outer activity a equals q/(1 + q) at a = 0. -/
theorem dissipation_derivative_at_zero_outer_activity (q : ℝ) (hq : 0 < q) :
    deriv (fun a ↦ log (1 + (1 + a) * q)) 0 = q / (1 + q) := by
  have hder : HasDerivAt (fun a ↦ log (1 + (1 + a) * q)) _ 0 :=
    ((((hasDerivAt_id' _).const_add 1).mul_const q).const_add 1).log (by positivity)
  rw [hder.deriv]
  ring

end OxygenDissipationInSiliconOxideWith
